import Mathlib

/-!
# Effective-range cross section and the near-threshold pole in slow electron–molecule scattering

A slow electron scatters elastically from a molecule. The s-wave phase shift δ is assumed to obey k cot δ = −1/a + rk²/2, with wave number k, scattering length a and effective range r. The cross section is 4π/D, where D = (k cot δ)² + k². The amplitude has poles at k = iκ, where 1/a = κ − rκ²/2. The pole nearest threshold is a bound state for κ > 0 and a virtual state for κ < 0.

In the theorems, ks is k and rs is r, both positive. kp is κ, of either sign. kq is κ = 1/a > 0 at zero range, where tan δ = −k/κ. The positive variable w is a in the expansion of D, but −1/a in the derivative of the pole position.
-/

open Real

namespace EffectiveRangeCrossSectionAndThe

/-- For positive scattering length a = w, the denominator D = (−1/a + rk²/2)² + k² of the cross section equals 1/a² + (1 − r/a)k² + r²k⁴/4. -/
theorem cross_section_denominator_expansion (ks rs w : ℝ) (hks : 0 < ks) (hrs : 0 < rs) (hw : 0 < w) :
    ((-1) / w + rs * ks ^ 2 / 2) ^ 2 + ks ^ 2 = 1 / w ^ 2 + (1 - rs / w) * ks ^ 2 + rs ^ 2 * ks ^ 4 / 4 := by
  ring

/-- With 1/a replaced by κ − rκ²/2, the denominator D of the cross section factorises as (k² + κ²)[(1 − rκ/2)² + r²k²/4]. -/
theorem cross_section_denominator_factorisation (ks rs kp : ℝ) (hks : 0 < ks) (hrs : 0 < rs) :
    ((-(kp - rs * kp ^ 2 / 2)) + rs * ks ^ 2 / 2) ^ 2 + ks ^ 2 = (ks ^ 2 + kp ^ 2) * ((1 - rs * kp / 2) ^ 2 + rs ^ 2 * ks ^ 2 / 4) := by
  ring

/-- For a bound state at zero effective range (κ > 0), the phase shift δ = arctan(−k/κ) has the derivative dδ/dk = −κ/(k² + κ²). -/
theorem zero_range_phase_shift_derivative (ks kq : ℝ) (hks : 0 < ks) (hkq : 0 < kq) :
    deriv (fun ks ↦ arctan ((-ks) / kq)) ks = (-kq) / (ks ^ 2 + kq ^ 2) := by
  have hder : HasDerivAt (fun ks ↦ arctan ((-ks) / kq)) _ ks :=
    ((hasDerivAt_id' _).fun_neg.div_const kq).arctan
  rw [hder.deriv]
  field_simp
  ring

/-- For w = −1/a > 0, fixed r > 0 and 1 − rκ ≠ 0, the position κ = [1 − √(1 + 2rw)]/r of the virtual pole satisfies −dκ/dw = 1/(1 − rκ). The left side is the derivative of κ with respect to 1/a. -/
theorem virtual_pole_derivative_wrt_inverse_scattering_length (rs w : ℝ) (hrs : 0 < rs) (hw : 0 < w)
    (hne : 1 - rs * ((1 - √(1 + 2 * rs * w)) / rs) ≠ 0) :
    -deriv (fun w ↦ (1 - √(1 + 2 * rs * w)) / rs) w = 1 / (1 - rs * ((1 - √(1 + 2 * rs * w)) / rs)) := by
  have hder : HasDerivAt (fun w ↦ (1 - √(1 + 2 * rs * w)) / rs) _ w :=
    (((((hasDerivAt_id' _).const_mul (2 * rs)).const_add 1).sqrt (by positivity)).const_sub 1).div_const rs
  rw [hder.deriv]
  grind

end EffectiveRangeCrossSectionAndThe
